import Mathlib

/-!
# Arrest of grain growth by elastic stress in a film on a substrate

A film on a rigid substrate has square columnar grains, initially stress-free and of side d0. As their side d grows, boundaries and their excess volume vanish, and the substrate imposes the tensile in-plane strain b(1/d0 − 1/d). Elasticity is linear and stress does not relax. Three quantities are constant: the boundary free energy per area g, the excess volume per boundary area b (a length), and the biaxial modulus M. The energy per volume is taken as w = 2g/d + Mb²(1/d0 − 1/d)², and growth continues while it lowers w. The length ell is Mb²/g, and Lam is the ratio Mb²/(g·d0). The quantity dfs = 1/(1/d0 − g/(Mb²)) is the arrest size, the grain side at which growth stops; it has this meaning only for Lam > 1.
-/

open Real

namespace ArrestOfGrainGrowthByElastic

/-- The arrest size dfs equals d0·Lam/(Lam − 1). -/
theorem arrest_size_in_terms_of_lam (M b g d0 Lam dfs : ℝ) (hM : 0 < M) (hb : 0 < b) (hg : 0 < g) (hd0 : 0 < d0)
    (hne : 1 / d0 - g / (M * b ^ 2) ≠ 0) (hne1 : Lam - 1 ≠ 0)
    (eLam : Lam = M * b ^ 2 / (g * d0)) (edfs : dfs = 1 / (1 / d0 - g / (M * b ^ 2))) :
    dfs = d0 * Lam / (Lam - 1) := by
  subst edfs eLam
  field_simp

/-- The net drive for growth, minus the derivative of the energy per volume w with respect to the grain side d, equals the boundary drive 2g/d² times the factor 1 − Lam·(1 − d0/d). -/
theorem net_drive_for_grain_growth (M b g d0 d Lam : ℝ) (hM : 0 < M) (hb : 0 < b) (hg : 0 < g) (hd0 : 0 < d0) (hd : 0 < d)
    (eLam : Lam = M * b ^ 2 / (g * d0)) :
    -deriv (fun d ↦ 2 * g / d + M * b ^ 2 * (1 / d0 - 1 / d) ^ 2) d = 2 * g / d ^ 2 * (1 - Lam * (1 - d0 / d)) := by
  subst eLam
  have hder : HasDerivAt (fun d ↦ 2 * g / d + M * b ^ 2 * (1 / d0 - 1 / d) ^ 2) _ d :=
    ((hasDerivAt_const _ (2 * g)).fun_div (hasDerivAt_id' _) (by positivity)).fun_add (((((hasDerivAt_const _ 1).fun_div (hasDerivAt_id' _) (by positivity)).const_sub (1 / d0)).fun_pow 2).const_mul (M * b ^ 2))
  rw [hder.deriv]
  grind

/-- At fixed M, g and d0, the logarithmic derivative of the arrest size with respect to the excess volume per boundary area, (b/dfs)·∂dfs/∂b, equals −2/(Lam − 1). -/
theorem log_sensitivity_of_arrest_size_to_excess_volume (M b g d0 Lam dfs : ℝ) (hM : 0 < M) (hb : 0 < b) (hg : 0 < g) (hd0 : 0 < d0)
    (hne : 1 / d0 - g / (M * b ^ 2) ≠ 0) (hne1 : dfs ≠ 0) (hne2 : Lam - 1 ≠ 0)
    (eLam : Lam = M * b ^ 2 / (g * d0)) (edfs : dfs = 1 / (1 / d0 - g / (M * b ^ 2))) :
    b * deriv (fun b ↦ 1 / (1 / d0 - g / (M * b ^ 2))) b / dfs = (-2) / (Lam - 1) := by
  subst edfs eLam
  have hder : HasDerivAt (fun b ↦ 1 / (1 / d0 - g / (M * b ^ 2))) _ b :=
    (hasDerivAt_const _ 1).fun_div (((hasDerivAt_const _ g).fun_div (((hasDerivAt_id' _).fun_pow 2).const_mul M) (by positivity)).const_sub (1 / d0)) hne
  rw [hder.deriv]
  field_simp
  ring

/-- For d0 ≠ ell, the expression ell·d0/(ell − d0), which is the arrest size when d0 < ell, equals ell²/(ell − d0) − ell. -/
theorem arrest_size_as_pole_term_minus_threshold_length (d0 ell : ℝ) (hd0 : 0 < d0) (hell : 0 < ell) (hne : ell - d0 ≠ 0) :
    ell * d0 / (ell - d0) = ell ^ 2 / (ell - d0) - ell := by
  field_simp
  ring

/-- At the arrest size, the in-plane stress Mb(1/d0 − 1/dfs) equals g/b, independent of the modulus and the initial grain side. -/
theorem stress_at_arrest_eq_boundary_energy_div_excess_volume (M b g d0 dfs : ℝ) (hM : 0 < M) (hb : 0 < b) (hg : 0 < g) (hd0 : 0 < d0)
    (hne : 1 / d0 - g / (M * b ^ 2) ≠ 0) (hne1 : dfs ≠ 0)
    (edfs : dfs = 1 / (1 / d0 - g / (M * b ^ 2))) :
    M * b * (1 / d0 - 1 / dfs) = g / b := by
  subst edfs
  field_simp
  ring

/-- The drop in the energy per volume w from the initial side d0 to the arrest size dfs is the fraction 1/(2·Lam) of the initial boundary energy per volume, 2g/d0. -/
theorem energy_released_up_to_arrest (M b g d0 Lam dfs : ℝ) (hM : 0 < M) (hb : 0 < b) (hg : 0 < g) (hd0 : 0 < d0)
    (hne : 1 / d0 - g / (M * b ^ 2) ≠ 0) (hne1 : dfs ≠ 0) (eLam : Lam = M * b ^ 2 / (g * d0))
    (edfs : dfs = 1 / (1 / d0 - g / (M * b ^ 2))) :
    2 * g / d0 - (2 * g / dfs + M * b ^ 2 * (1 / d0 - 1 / dfs) ^ 2) = 2 * g / d0 / (2 * Lam) := by
  subst edfs eLam
  field_simp
  ring

end ArrestOfGrainGrowthByElastic
